import Mathlib

/-!
# Worst-case thickness error of an etch-stop layer under a nonuniform silicon etch

A p⁺ silicon layer is etched off a lightly doped stop layer. Etching proceeds vertically in independent columns, at time-independent rates, for one common duration. The p⁺ thickness lies between HH and HH+TT, and its local etch rate between vv·(1−uu) and vv·(1+uu); vv is the midrange rate and uu<1 the fractional half-range. A column clears at the time thickness/rate. The exposed stop layer, never etched through, etches at the uniform rate vv/SS, where SS is the selectivity. In this model the worst stop-layer loss at complete clearing, also the worst residual thickness error, is Δ = ((HH+TT)/(1−uu) − HH/(1+uu))/SS. The tolerated error is dd. The coordinate q runs from 0 to 1 across the wafer; the worst-case wafer has thickness HH+TT·q and rate vv·(1+uu−2·uu·q). The theorems verify algebra and calculus steps within this model.
-/

open Real

namespace WorstCaseThicknessErrorOfAn

/-- At q = 0, where the worst-case wafer is thinnest and etches fastest, its clearing time is HH/(vv·(1+uu)). -/
theorem worst_wafer_clearing_time_at_thin_fast_edge (HH TT vv uu : ℝ) (hHH : 0 < HH) (hTT : 0 < TT) (hvv : 0 < vv) (huu : 0 < uu)
    (hne : vv * (1 + uu - 2 * uu * 0) ≠ 0) :
    (HH + TT * 0) / (vv * (1 + uu - 2 * uu * 0)) = HH / (vv * (1 + uu)) := by
  ring

/-- At q = 1, where the worst-case wafer is thickest and etches slowest, its clearing time is (HH+TT)/(vv·(1−uu)). -/
theorem worst_wafer_clearing_time_at_thick_slow_edge (HH TT vv uu : ℝ) (hHH : 0 < HH) (hTT : 0 < TT) (hvv : 0 < vv) (huu : 0 < uu)
    (hne : vv * (1 + uu - 2 * uu * 1) ≠ 0) (hne1 : vv * (1 - uu) ≠ 0) :
    (HH + TT * 1) / (vv * (1 + uu - 2 * uu * 1)) = (HH + TT) / (vv * (1 - uu)) := by
  ring

/-- On the worst-case wafer, the derivative of the clearing time with respect to the position q is (TT·(1+uu)+2·uu·HH)/(vv·(1+uu−2·uu·q)²). -/
theorem worst_wafer_clearing_time_position_derivative (HH TT vv uu q : ℝ) (hHH : 0 < HH) (hTT : 0 < TT) (hvv : 0 < vv) (huu : 0 < uu)
    (hq : 0 < q) (hne : vv * (1 + uu - 2 * uu * q) ≠ 0)
    (hne1 : vv * (1 + uu - 2 * uu * q) ^ 2 ≠ 0) :
    deriv (fun q ↦ (HH + TT * q) / (vv * (1 + uu - 2 * uu * q))) q = (TT * (1 + uu) + 2 * uu * HH) / (vv * (1 + uu - 2 * uu * q) ^ 2) := by
  have hder : HasDerivAt (fun q ↦ (HH + TT * q) / (vv * (1 + uu - 2 * uu * q))) _ q :=
    (((hasDerivAt_id' _).const_mul TT).const_add HH).fun_div ((((hasDerivAt_id' _).const_mul (2 * uu)).const_sub (1 + uu)).const_mul vv) hne
  rw [hder.deriv]
  field_simp
  ring

/-- For the thickness HH+TT·q with TT = 2·uu·HH/(1−uu) and the reversed rate profile vv·(1−uu+2·uu·q), the clearing time is HH/(vv·(1−uu)), independent of the position q. -/
theorem matched_wafer_clearing_time_is_uniform (HH vv uu q : ℝ) (hHH : 0 < HH) (hvv : 0 < vv) (huu : 0 < uu) (hq : 0 < q)
    (hne : vv * (1 - uu + 2 * uu * q) ≠ 0) (hne1 : 1 - uu ≠ 0) (hne2 : vv * (1 - uu) ≠ 0) :
    (HH + 2 * uu * HH / (1 - uu) * q) / (vv * (1 - uu + 2 * uu * q)) = HH / (vv * (1 - uu)) := by
  grind

/-- The worst error Δ is the sum of TT/(SS·(1−uu)), proportional to the thickness range, and 2·uu·HH/(SS·(1−uu²)), proportional to the least thickness. -/
theorem worst_error_splits_into_range_and_thickness_terms (HH TT SS uu : ℝ) (hHH : 0 < HH) (hTT : 0 < TT) (hSS : 0 < SS) (huu : 0 < uu)
    (hne : 1 - uu ≠ 0) (hne1 : SS * (1 - uu) ≠ 0) (hne2 : SS * (1 - uu ^ 2) ≠ 0) :
    ((HH + TT) / (1 - uu) - HH / (1 + uu)) / SS = TT / (SS * (1 - uu)) + 2 * uu * HH / (SS * (1 - uu ^ 2)) := by
  grind

/-- At HH = TT·(1+uu)/(2·uu), the term of Δ proportional to HH equals the term proportional to TT. -/
theorem error_terms_equal_at_threshold_thickness (TT SS uu : ℝ) (hTT : 0 < TT) (hSS : 0 < SS) (huu : 0 < uu) (hne : SS * (1 - uu ^ 2) ≠ 0)
    (hne1 : SS * (1 - uu) ≠ 0) :
    2 * uu * (TT * (1 + uu) / (2 * uu)) / (SS * (1 - uu ^ 2)) = TT / (SS * (1 - uu)) := by
  grind

/-- The expression ((1+uu)·(HH+TT)/(1−uu) − HH)/SS, the loss bound at complete clearing when the stop layer instead etches at the local p⁺ rate divided by SS, equals (1+uu)·Δ. -/
theorem local_stop_rate_loss_bound_eq_one_add_u_mul_worst_error (HH TT SS uu : ℝ) (hHH : 0 < HH) (hTT : 0 < TT) (hSS : 0 < SS) (huu : 0 < uu)
    (hne : 1 - uu ≠ 0) :
    ((1 + uu) * (HH + TT) / (1 - uu) - HH) / SS = (1 + uu) * ((HH + TT) / (1 - uu) - HH / (1 + uu)) / SS := by
  field_simp

/-- At the selectivity SS = (TT·(1+uu)+2·uu·HH)/(dd·(1−uu²)), the worst error Δ equals the tolerance dd. -/
theorem worst_error_eq_tolerance_at_limiting_selectivity (HH TT dd uu : ℝ) (hHH : 0 < HH) (hTT : 0 < TT) (hdd : 0 < dd) (huu : 0 < uu)
    (hne : (TT * (1 + uu) + 2 * uu * HH) / (dd * (1 - uu ^ 2)) ≠ 0) (hne1 : 1 - uu ≠ 0)
    (hne2 : dd * (1 - uu ^ 2) ≠ 0) :
    ((HH + TT) / (1 - uu) - HH / (1 + uu)) / ((TT * (1 + uu) + 2 * uu * HH) / (dd * (1 - uu ^ 2))) = dd := by
  field_simp
  ring

/-- When the least p⁺ thickness is HH = (SS·dd·(1−uu²) − TT·(1+uu))/(2·uu), the worst error Δ equals the tolerance dd. -/
theorem worst_error_eq_tolerance_at_limiting_thickness (TT SS dd uu : ℝ) (hTT : 0 < TT) (hSS : 0 < SS) (hdd : 0 < dd) (huu : 0 < uu)
    (hne : 1 - uu ≠ 0) :
    (((SS * dd * (1 - uu ^ 2) - TT * (1 + uu)) / (2 * uu) + TT) / (1 - uu) - (SS * dd * (1 - uu ^ 2) - TT * (1 + uu)) / (2 * uu) / (1 + uu)) / SS = dd := by
  field_simp
  ring

end WorstCaseThicknessErrorOfAn
